import Mathlib

/-!
# Equal-resistance height of a copper via with a bottom barrier and a molybdenum via

Two vertical vias of equal height and equal cross-sectional area are compared. One has a conducting barrier of thickness d at the bottom and copper above it; the other is filled with molybdenum over its whole height. The current is steady, vertical and uniform over the area, the materials are ohmic, the sidewalls carry no barrier, and interfaces add no resistance.

The resistivities are rb for the barrier, rc for the copper and rm for the molybdenum. The via height at which both constructions have the same resistance is hs = d · (rb − rc) / (rm − rc). The logarithmic sensitivity of hs to a resistivity is that resistivity times the partial derivative of hs with respect to it, divided by hs, with d and the other two resistivities held fixed.
-/

open Real

namespace EqualResistanceHeightOfACopper

/-- The equal-resistance height minus the barrier thickness equals the barrier thickness times (rb − rm) / (rm − rc). -/
theorem equal_resistance_height_sub_barrier_thickness (d rb rc rm hs : ℝ) (hd : 0 < d) (hrb : 0 < rb) (hrc : 0 < rc) (hrm : 0 < rm)
    (hne : rm - rc ≠ 0) (ehs : hs = d * (rb - rc) / (rm - rc)) :
    hs - d = d * (rb - rm) / (rm - rc) := by
  subst ehs
  field_simp
  ring

/-- The logarithmic sensitivity of the equal-resistance height to the molybdenum resistivity is −rm / (rm − rc). -/
theorem height_sensitivity_to_molybdenum_resistivity (d rb rc rm hs : ℝ) (hd : 0 < d) (hrb : 0 < rb) (hrc : 0 < rc) (hrm : 0 < rm)
    (hne : rm - rc ≠ 0) (hne1 : hs ≠ 0) (ehs : hs = d * (rb - rc) / (rm - rc)) :
    rm * deriv (fun rm ↦ d * (rb - rc) / (rm - rc)) rm / hs = (-rm) / (rm - rc) := by
  subst ehs
  have hder : HasDerivAt (fun rm ↦ d * (rb - rc) / (rm - rc)) _ rm :=
    (hasDerivAt_const _ (d * (rb - rc))).fun_div ((hasDerivAt_id' _).sub_const rc) hne
  rw [hder.deriv]
  grind

/-- The logarithmic sensitivity of the equal-resistance height to the barrier resistivity is rb / (rb − rc). -/
theorem height_sensitivity_to_barrier_resistivity (d rb rc rm hs : ℝ) (hd : 0 < d) (hrb : 0 < rb) (hrc : 0 < rc) (hrm : 0 < rm)
    (hne : rm - rc ≠ 0) (hne1 : hs ≠ 0) (hne2 : rb - rc ≠ 0)
    (ehs : hs = d * (rb - rc) / (rm - rc)) :
    rb * deriv (fun rb ↦ d * (rb - rc) / (rm - rc)) rb / hs = rb / (rb - rc) := by
  subst ehs
  have hder : HasDerivAt (fun rb ↦ d * (rb - rc) / (rm - rc)) _ rb :=
    (((hasDerivAt_id' _).sub_const rc).const_mul d).div_const (rm - rc)
  rw [hder.deriv]
  field_simp

/-- The logarithmic sensitivity of the equal-resistance height to the copper resistivity is rc · (rb − rm) / ((rm − rc) · (rb − rc)). -/
theorem height_sensitivity_to_copper_resistivity (d rb rc rm hs : ℝ) (hd : 0 < d) (hrb : 0 < rb) (hrc : 0 < rc) (hrm : 0 < rm)
    (hne : rm - rc ≠ 0) (hne1 : hs ≠ 0) (hne2 : (rm - rc) * (rb - rc) ≠ 0)
    (ehs : hs = d * (rb - rc) / (rm - rc)) :
    rc * deriv (fun rc ↦ d * (rb - rc) / (rm - rc)) rc / hs = rc * (rb - rm) / ((rm - rc) * (rb - rc)) := by
  subst ehs
  have hder : HasDerivAt (fun rc ↦ d * (rb - rc) / (rm - rc)) _ rc :=
    (((hasDerivAt_id' _).const_sub rb).const_mul d).fun_div ((hasDerivAt_id' _).const_sub rm) hne
  rw [hder.deriv]
  field_simp
  ring

/-- The logarithmic sensitivities of the equal-resistance height to the molybdenum, barrier and copper resistivities sum to zero. -/
theorem sum_of_height_sensitivities_eq_zero (d rb rc rm hs : ℝ) (hd : 0 < d) (hrb : 0 < rb) (hrc : 0 < rc) (hrm : 0 < rm)
    (hne : rm - rc ≠ 0) (hne1 : hs ≠ 0) (ehs : hs = d * (rb - rc) / (rm - rc)) :
    rm * deriv (fun rm ↦ d * (rb - rc) / (rm - rc)) rm / hs + rb * deriv (fun rb ↦ d * (rb - rc) / (rm - rc)) rb / hs + rc * deriv (fun rc ↦ d * (rb - rc) / (rm - rc)) rc / hs = 0 := by
  subst ehs
  have hder1 : HasDerivAt (fun rm ↦ d * (rb - rc) / (rm - rc)) _ rm :=
    (hasDerivAt_const _ (d * (rb - rc))).fun_div ((hasDerivAt_id' _).sub_const rc) hne
  have hder2 : HasDerivAt (fun rb ↦ d * (rb - rc) / (rm - rc)) _ rb :=
    (((hasDerivAt_id' _).sub_const rc).const_mul d).div_const (rm - rc)
  have hder3 : HasDerivAt (fun rc ↦ d * (rb - rc) / (rm - rc)) _ rc :=
    (((hasDerivAt_id' _).const_sub rb).const_mul d).fun_div ((hasDerivAt_id' _).const_sub rm) hne
  rw [hder1.deriv, hder2.deriv, hder3.deriv]
  field_simp
  ring

end EqualResistanceHeightOfACopper
